import Mathlib

/-!
# Source-line bounce between two grounded straps: midpoint and boundary values

A source line with constant resistance r per length runs between zero-resistance grounded straps at x = 0 and x = L. Cells inject a continuously spread current i per length. In steady state the bounce V, the line's potential above the straps, obeys d²V/dx² = −r·i. For uniform injection i = i0, the profile is the parabola V = r·i0·x(L − x)/2.

If the injection instead follows the linear law i = i0 − gV, with conductance per length g > 0, put s = x/L, u = V/(r·i0·L²) and k = √(r·g·L²). Then d²u/ds² = −1 + k²u, with the closed-form profile

u(s) = (1 − cosh(k(s − 1/2))/cosh(k/2))/k².

The theorems evaluate the parabola at the midpoint, and u at the straps (s = 0, 1) and the midpoint (s = 1/2).
-/

open Real

namespace SourceLineBounceBetweenTwoGrounded

/-- For uniform injection, the parabolic bounce at the midpoint x = L/2 equals r·i0·L²/8. -/
theorem uniform_injection_bounce_at_midpoint (r i0 L : ℝ) (hr : 0 < r) (hi0 : 0 < i0) (hL : 0 < L) :
    r * i0 * (L / 2) * (L - L / 2) / 2 = r * i0 * L ^ 2 / 8 := by
  ring

/-- The closed-form dimensionless bounce for the linear injection law is zero at the strap s = 0. -/
theorem closed_form_bounce_vanishes_at_first_strap (k : ℝ) (hk : 0 < k) :
    (1 - cosh (k * (0 - 1 / 2)) / cosh (k / 2)) / k ^ 2 = 0 := by
  simp only [Real.sinh_eq, Real.cosh_eq, Real.tanh_eq_sinh_div_cosh]
  field_simp
  ring

/-- The closed-form dimensionless bounce for the linear injection law is zero at the strap s = 1. -/
theorem closed_form_bounce_vanishes_at_second_strap (k : ℝ) (hk : 0 < k) :
    (1 - cosh (k * (1 - 1 / 2)) / cosh (k / 2)) / k ^ 2 = 0 := by
  field_simp
  ring

/-- At the midpoint s = 1/2, the closed-form dimensionless bounce for the linear injection law equals (1 − 1/cosh(k/2))/k². -/
theorem closed_form_bounce_at_midpoint (k : ℝ) (hk : 0 < k) :
    (1 - cosh (k * (1 / 2 - 1 / 2)) / cosh (k / 2)) / k ^ 2 = (1 - 1 / cosh (k / 2)) / k ^ 2 := by
  norm_num

end SourceLineBounceBetweenTwoGrounded
